import Mathlib

/-!
# Discrete energy balance for steady drift-diffusion on a four-node mesh

A steady, isothermal semiconductor is divided into four boxes: anode A, cathode C and free nodes 1, 2. Edges 1 to 5 run A→1, A→2, 1→2, 1→C, 2→C and carry conventional electron currents xn1…xn5 and hole currents xp1…xp5. The electron and hole quasi-Fermi potentials are vn1, vn2 and vp1, vp2 at the free nodes; at the ohmic contacts both equal the applied voltage, vA or vC. The recombination currents w1, w2 are elementary charge × net recombination rate × box volume.

The edge heats heatn, heatp sum current × quasi-Fermi potential drop over all edges. The continuity residuals are a free box's net outgoing electron current minus its recombination current (resn1, resn2), and its net outgoing hole current plus its recombination current (resp1, resp2); they vanish for a solution. The terminal currents termA, termC count positive into the device.
-/

open Real

namespace DiscreteEnergyBalanceForSteadyDrift

/-- On this mesh, the currents entering at the anode and the cathode add up to minus the sum of the electron and hole continuity residuals of the two free boxes. -/
theorem terminal_current_sum_eq_neg_residual_sum (xn1 xn2 xn3 xn4 xn5 xp1 xp2 xp3 xp4 xp5 w1 w2 resn1 resn2 resp1 resp2 termA termC : ℝ)
    (eresn1 : resn1 = (-xn1) + xn3 + xn4 - w1) (eresn2 : resn2 = (-xn2) - xn3 + xn5 - w2)
    (eresp1 : resp1 = (-xp1) + xp3 + xp4 + w1) (eresp2 : resp2 = (-xp2) - xp3 + xp5 + w2)
    (etermA : termA = xn1 + xn2 + xp1 + xp2) (etermC : termC = -(xn4 + xn5 + xp4 + xp5)) :
    termA + termC = -(resn1 + resn2 + resp1 + resp2) := by
  subst etermC etermA eresp2 eresp1 eresn2 eresn1
  ring

/-- On this mesh, the edge heat of both carriers plus the recombination heat w1·(vp1 − vn1) + w2·(vp2 − vn2), minus the electrical power vA·termA + vC·termC, equals the sum of the four continuity residuals, each multiplied by the quasi-Fermi potential of its carrier at its node. -/
theorem heat_minus_power_eq_weighted_residual_sum (xn1 xn2 xn3 xn4 xn5 xp1 xp2 xp3 xp4 xp5 vn1 vn2 vp1 vp2 vA vC w1 w2 heatn heatp resn1 resn2 resp1 resp2 termA termC : ℝ)
    (eheatn : heatn = xn1 * (vA - vn1) + xn2 * (vA - vn2) + xn3 * (vn1 - vn2) + xn4 * (vn1 - vC) + xn5 * (vn2 - vC))
    (eheatp : heatp = xp1 * (vA - vp1) + xp2 * (vA - vp2) + xp3 * (vp1 - vp2) + xp4 * (vp1 - vC) + xp5 * (vp2 - vC))
    (eresn1 : resn1 = (-xn1) + xn3 + xn4 - w1) (eresn2 : resn2 = (-xn2) - xn3 + xn5 - w2)
    (eresp1 : resp1 = (-xp1) + xp3 + xp4 + w1) (eresp2 : resp2 = (-xp2) - xp3 + xp5 + w2)
    (etermA : termA = xn1 + xn2 + xp1 + xp2) (etermC : termC = -(xn4 + xn5 + xp4 + xp5)) :
    heatn + heatp + w1 * (vp1 - vn1) + w2 * (vp2 - vn2) - vA * termA - vC * termC = vn1 * resn1 + vn2 * resn2 + vp1 * resp1 + vp2 * resp2 := by
  subst etermC etermA eresp2 eresp1 eresn2 eresn1 eheatp eheatn
  ring

end DiscreteEnergyBalanceForSteadyDrift
